import Mathlib

/-!
# Radiative capture and the tip of the bremsstrahlung spectrum at low energy

An electron passing a fixed point nucleus of charge number Z emits one photon (ħ = c = 1). The bremsstrahlung spectrum's height at maximal photon energy, χ_tip = ω dσ/dω, follows from the cross-section σₙ for capture into shell n, divided by the level spacing (Zα)²m/n³, as n → ∞.

Symbols: als is the fine-structure constant α, zs the product Zα, ms the electron mass m, bs the incoming speed β, ns the principal quantum number n, ws the photon energy ω. All are positive reals.

Assume β ≪ 1, momentum p = mβ, and lowest order in η = Zα/β. Dipole capture into an s state is taken to give σₙ = (4α/(3ωβ))(Zα/m)²(4πJ/p)²|ψₙ(0)|², with radial integral J = 1 at this order and density at the nucleus |ψₙ(0)|² = (Zαm)³/(πn³). The theorems verify the ensuing algebra.
-/

open Real

namespace RadiativeCaptureAndTheTipOf

/-- The product of the dipole prefactor (4α/(3ωβ))(Zα/m)², the factor (4π/p)² and the bound-state density (Zαm)³/(πn³) equals (64π/3) α(Zα)⁵m/(ωβp²n³), where p = mβ. -/
theorem dipole_capture_cross_section_simplified (zs ms bs ns als ws : ℝ) (hzs : 0 < zs) (hms : 0 < ms) (hbs : 0 < bs) (hns : 0 < ns)
    (hals : 0 < als) (hws : 0 < ws) :
    4 * als / (3 * ws * bs) * (zs / ms) ^ 2 * (4 * π / (ms * bs)) ^ 2 * (zs * ms) ^ 3 / (π * ns ^ 3) = 64 * π / 3 * als * zs ^ 5 * ms / (ws * bs * (ms * bs) ^ 2 * ns ^ 3) := by
  field_simp
  ring

/-- The lowest-order expression for σₙ, multiplied by ω and divided by the level spacing (Zα)²m/n³, equals (64π/3)(σ̄/β²)η, where σ̄ = (Zα)²α/m² and η = Zα/β. Both n and ω cancel. -/
theorem tip_height_from_capture_cross_section (zs ms bs ns als ws : ℝ) (hzs : 0 < zs) (hms : 0 < ms) (hbs : 0 < bs) (hns : 0 < ns)
    (hals : 0 < als) (hws : 0 < ws) :
    64 * π / 3 * als * zs ^ 5 * ms / (ws * bs * (ms * bs) ^ 2 * ns ^ 3) * ws * ns ^ 3 / (zs ^ 2 * ms) = 64 * π / 3 * (zs ^ 2 * als / ms ^ 2) / bs ^ 2 * (zs / bs) := by
  field_simp

end RadiativeCaptureAndTheTipOf
